import Mathlib

/-!
# Sheet width and the weighted energy-delay product of an inverter chain

In a chain of identical inverters with transistor sheet width W and supply voltage Vs, each stage charges the voltage-independent capacitance Cs+cs·W. Here Cs is the wire capacitance and cs the device capacitance per unit width. The conducting transistor carries the constant current js·W until the output reaches Vs/2. Leakage and wire resistance are neglected.

The energy per cycle is E = (Cs+cs·W)·Vs², and the delay is τ = (Cs+cs·W)·Vs/(2·js·W). The ratio of device to wire capacitance is x = cs·W/Cs.

The product E·τ^mq, with weight mq > 0, is least at x = mq; this is not proved here. The width divided by this optimal width is r, and u = log r. The penalty is the product divided by its minimum, and its logarithm is g(u) = (1+mq)·log((1+mq·exp u)/(1+mq)) − mq·u.
-/

open Real

namespace SheetWidthAndTheWeightedEnergy

/-- At the width W = x·Cs/cs, the energy per cycle divided by its floor Cs·Vs², the energy to cycle the wire alone, is 1 + x. -/
theorem energy_over_floor_eq_one_add_ratio (x Cs cs Vs : ℝ) (hx : 0 < x) (hCs : 0 < Cs) (hcs : 0 < cs) (hVs : 0 < Vs) :
    (Cs + cs * (x * Cs / cs)) * Vs ^ 2 / (Cs * Vs ^ 2) = 1 + x := by
  field_simp

/-- At the width W = x·Cs/cs, the delay divided by its floor cs·Vs/(2·js) is 1 + 1/x. -/
theorem delay_over_floor_eq_one_add_inverse_ratio (x Cs cs js Vs : ℝ) (hx : 0 < x) (hCs : 0 < Cs) (hcs : 0 < cs) (hjs : 0 < js)
    (hVs : 0 < Vs) :
    (Cs + cs * (x * Cs / cs)) * Vs / (2 * js * (x * Cs / cs)) / (cs * Vs / (2 * js)) = 1 + 1 / x := by
  field_simp
  ring

/-- The derivative of the logarithm of the normalised energy 1 + x with respect to log x is x/(1 + x), the devices' share of the total capacitance. -/
theorem energy_log_slope_eq_device_share (x : ℝ) (hx : 0 < x) :
    x * deriv (fun x ↦ log (1 + x)) x = x / (1 + x) := by
  have hder : HasDerivAt (fun x ↦ log (1 + x)) _ x :=
    ((hasDerivAt_id' _).const_add 1).log (by positivity)
  rw [hder.deriv]
  ring

/-- The derivative of the logarithm of the normalised delay 1 + 1/x with respect to log x is −1/(1 + x), minus the wire's share of the total capacitance. -/
theorem delay_log_slope_eq_neg_wire_share (x : ℝ) (hx : 0 < x) :
    x * deriv (fun x ↦ log (1 + 1 / x)) x = (-1) / (1 + x) := by
  have hder : HasDerivAt (fun x ↦ log (1 + 1 / x)) _ x :=
    (((hasDerivAt_const _ 1).fun_div (hasDerivAt_id' _) (by positivity)).const_add 1).log (by positivity)
  rw [hder.deriv]
  field_simp
  ring

/-- The x-derivative of the logarithm of the normalised energy, divided by that of the normalised delay (assumed nonzero), is −x. -/
theorem energy_delay_log_slope_ratio_eq_neg_capacitance_ratio (x : ℝ) (hx : 0 < x) (hne : deriv (fun x ↦ log (1 + 1 / x)) x ≠ 0) :
    deriv (fun x ↦ log (1 + x)) x / deriv (fun x ↦ log (1 + 1 / x)) x = -x := by
  have hder1 : HasDerivAt (fun x ↦ log (1 + x)) _ x :=
    ((hasDerivAt_id' _).const_add 1).log (by positivity)
  have hder2 : HasDerivAt (fun x ↦ log (1 + 1 / x)) _ x :=
    (((hasDerivAt_const _ 1).fun_div (hasDerivAt_id' _) (by positivity)).const_add 1).log (by positivity)
  rw [hder1.deriv, hder2.deriv]
  field_simp
  ring

/-- At the width W = mq·Cs/cs, the energy per cycle is (1 + mq)·Cs·Vs². -/
theorem energy_at_optimal_width (mq Cs cs Vs : ℝ) (hmq : 0 < mq) (hCs : 0 < Cs) (hcs : 0 < cs) (hVs : 0 < Vs) :
    (Cs + cs * (mq * Cs / cs)) * Vs ^ 2 = (1 + mq) * Cs * Vs ^ 2 := by
  field_simp

/-- At the width W = mq·Cs/cs, the delay is (1 + 1/mq)·cs·Vs/(2·js), independent of the wire capacitance. -/
theorem delay_at_optimal_width (mq Cs cs js Vs : ℝ) (hmq : 0 < mq) (hCs : 0 < Cs) (hcs : 0 < cs) (hjs : 0 < js)
    (hVs : 0 < Vs) :
    (Cs + cs * (mq * Cs / cs)) * Vs / (2 * js * (mq * Cs / cs)) = (1 + 1 / mq) * cs * Vs / (2 * js) := by
  field_simp
  ring

/-- The derivative of the log penalty g with respect to u is mq·(r − 1)/(1 + mq·r), where r = exp u. -/
theorem log_penalty_derivative (mq u : ℝ) (hmq : 0 < mq) :
    deriv (fun u ↦ (1 + mq) * log ((1 + mq * exp u) / (1 + mq)) - mq * u) u = mq * (exp u - 1) / (1 + mq * exp u) := by
  have hder : HasDerivAt (fun u ↦ (1 + mq) * log ((1 + mq * exp u) / (1 + mq)) - mq * u) _ u :=
    ((((((hasDerivAt_id' _).exp.const_mul mq).const_add 1).div_const (1 + mq)).log (by positivity)).const_mul (1 + mq)).fun_sub ((hasDerivAt_id' _).const_mul mq)
  rw [hder.deriv]
  field_simp
  ring

/-- At the capacitance ratio mq·r, the square of the normalised energy 1 + mq·r minus four times that ratio equals (1 − mq·r)². -/
theorem normalised_energy_sq_sub_four_ratio_eq_square (mq r : ℝ) (hmq : 0 < mq) (hr : 0 < r) :
    (1 + mq * r) ^ 2 - 4 * mq * r = (1 - mq * r) ^ 2 := by
  ring

/-- Replacing r by 1/r in mq·(1 + mq)·r/(1 + mq·r)², the expression for g″(u), gives mq·(1 + mq)·r/(r + mq)². -/
theorem penalty_curvature_expression_at_reciprocal_width (mq r : ℝ) (hmq : 0 < mq) (hr : 0 < r) :
    mq * (1 + mq) * (1 / r) / (1 + mq * (1 / r)) ^ 2 = mq * (1 + mq) * r / (r + mq) ^ 2 := by
  field_simp

/-- The difference (r + mq)² − (1 + mq·r)² between the denominators of the expressions for g″(−u) and g″(u) factors as (1 − mq²)·(r² − 1). -/
theorem penalty_curvature_denominators_difference_factors (mq r : ℝ) (hmq : 0 < mq) (hr : 0 < r) :
    (r + mq) ^ 2 - (1 + mq * r) ^ 2 = (1 - mq ^ 2) * (r ^ 2 - 1) := by
  ring

end SheetWidthAndTheWeightedEnergy
